import Mathlib

/-!
# Algebraic steps in bounding the susceptibility of a lattice φ⁴ crystal

A classical φ⁴ crystal in zero field has weight exp(−S), where S = Σᵢ(a·sᵢ²/2 + sᵢ⁴/4) − ks·Σ⟨ij⟩sᵢsⱼ, with scaled displacements sᵢ and nearest-neighbour bonds ⟨ij⟩. The theorems are steps in bounding its susceptibility χ. Here qs is the number of neighbours, ks the coupling, kc its critical value at fixed a, and vs the single-site variance at zero coupling. The real variable x is (T−Tc)/Tc, with temperature T and transition temperature Tc.

For four independent copies of the crystal, s1,…,s4 and t1,…,t4 are the scaled displacements at two sites; xi, eta, ze, om and xit, etat, zet, omt are their respective signed half-sums. Peven is the part of s1⁴+…+s4⁴ even in each of xi, eta, ze, om.

For two copies, s = (p+r)/√2 and s′ = (p−r)/√2; p0, r0, px, rx, py, ry are p and r at sites labelled 0, x, y.
-/

open Real

namespace AlgebraicStepsInBoundingTheSusceptibility

/-- The product of the displacements at two sites, summed over the four copies, equals xi·xit + eta·etat + ze·zet + om·omt. -/
theorem four_copy_transformation_preserves_bond_product (s1 s2 s3 s4 t1 t2 t3 t4 eta etat om omt xi xit ze zet : ℝ)
    (eeta : eta = (s1 + s2 - s3 - s4) / 2) (eetat : etat = (t1 + t2 - t3 - t4) / 2)
    (eom : om = ((-s1) + s2 + s3 - s4) / 2) (eomt : omt = ((-t1) + t2 + t3 - t4) / 2)
    (exi : xi = (s1 + s2 + s3 + s4) / 2) (exit : xit = (t1 + t2 + t3 + t4) / 2)
    (eze : ze = (s1 - s2 + s3 - s4) / 2) (ezet : zet = (t1 - t2 + t3 - t4) / 2) :
    xi * xit + eta * etat + ze * zet + om * omt = s1 * t1 + s2 * t2 + s3 * t3 + s4 * t4 := by
  subst ezet eze exit exi eomt eom eetat eeta
  ring

/-- The sum of the fourth powers of the four copies' displacements at one site equals the even polynomial Peven minus 6·xi·eta·ze·om. -/
theorem four_copy_quartic_sum_eq_even_part_sub_cross_term (s1 s2 s3 s4 eta om xi ze Peven : ℝ) (eeta : eta = (s1 + s2 - s3 - s4) / 2)
    (eom : om = ((-s1) + s2 + s3 - s4) / 2) (exi : xi = (s1 + s2 + s3 + s4) / 2)
    (eze : ze = (s1 - s2 + s3 - s4) / 2)
    (ePeven : Peven = (xi ^ 4 + eta ^ 4 + ze ^ 4 + om ^ 4) / 4 + 3 * (xi ^ 2 * eta ^ 2 + xi ^ 2 * ze ^ 2 + xi ^ 2 * om ^ 2 + eta ^ 2 * ze ^ 2 + eta ^ 2 * om ^ 2 + ze ^ 2 * om ^ 2) / 2) :
    s1 ^ 4 + s2 ^ 4 + s3 ^ 4 + s4 ^ 4 = Peven - 6 * xi * eta * ze * om := by
  subst ePeven eze exi eom eeta
  ring

/-- Away from its pole at kc, the derivative of 1/(qs·(kc − ks)) with respect to the coupling ks equals qs times the square of that expression. -/
theorem deriv_critical_pole_eq_neighbours_mul_square (qs ks kc : ℝ) (hqs : 0 < qs) (hks : 0 < ks) (hkc : 0 < kc) (hne : qs * (kc - ks) ≠ 0) :
    deriv (fun ks ↦ 1 / (qs * (kc - ks))) ks = qs * (1 / (qs * (kc - ks))) ^ 2 := by
  have hder : HasDerivAt (fun ks ↦ 1 / (qs * (kc - ks))) _ ks :=
    (hasDerivAt_const _ 1).fun_div (((hasDerivAt_id' _).const_sub kc).const_mul qs) hne
  rw [hder.deriv]
  field_simp
  ring

/-- Away from its pole, the mean-field susceptibility vs/(1 − qs·ks·vs) has a derivative with respect to the coupling ks, at fixed vs, equal to qs times its square. -/
theorem deriv_mean_field_susceptibility_eq_neighbours_mul_square (qs ks vs : ℝ) (hqs : 0 < qs) (hks : 0 < ks) (hvs : 0 < vs) (hne : 1 - qs * ks * vs ≠ 0) :
    deriv (fun ks ↦ vs / (1 - qs * ks * vs)) ks = qs * (vs / (1 - qs * ks * vs)) ^ 2 := by
  have hder : HasDerivAt (fun ks ↦ vs / (1 - qs * ks * vs)) _ ks :=
    (hasDerivAt_const _ vs).fun_div ((((hasDerivAt_id' _).const_mul qs).mul_const vs).const_sub 1) hne
  rw [hder.deriv]
  field_simp
  ring

/-- The sum of the fourth powers of the two copies' displacements at site 0 equals (p0⁴ + 6·p0²·r0² + r0⁴)/2, which is even in p0 and in r0. -/
theorem two_copy_quartic_sum_eq_even_polynomial (p0 r0 : ℝ) :
    ((p0 + r0) / √2) ^ 4 + ((p0 - r0) / √2) ^ 4 = (p0 ^ 4 + 6 * p0 ^ 2 * r0 ^ 2 + r0 ^ 4) / 2 := by
  grind

/-- Half the difference between the two copies in the product of the displacements at sites 0 and x, times their difference in the squared displacement at site y, equals (p0·rx + r0·px)·py·ry. -/
theorem two_copy_difference_product_in_rotated_variables (p0 r0 px rx py ry : ℝ) :
    ((p0 + r0) * (px + rx) / 2 - (p0 - r0) * (px - rx) / 2) * ((py + ry) ^ 2 / 2 - (py - ry) ^ 2 / 2) / 2 = (p0 * rx + r0 * px) * py * ry := by
  ring

/-- For a positive reduced temperature x, the square of 1 + x/2 exceeds the temperature ratio T/Tc = 1 + x by exactly x²/4. -/
theorem square_of_linearized_root_exceeds_temperature_ratio (x : ℝ) (hx : 0 < x) :
    (1 + x / 2) ^ 2 - (1 + x) = x ^ 2 / 4 := by
  ring

end AlgebraicStepsInBoundingTheSusceptibility
